import Mathlib

/-!
# Dirac–ZORA scaling and radial moment identities for a one-electron ion

One electron is bound to a point nucleus of charge Zs (atomic units, light speed cs, coupling aa = Zs/cs, radius r). Es is the Dirac energy measured from the rest energy, and ws = 1+Es/cs². The dilation factor ls = 1+Es/(2cs²) links Dirac and ZORA (zeroth-order regular approximation) states; the ZORA energy is taken as Es/ls.

Pv, Qv are the large and small radial Dirac functions P, Q at r; dP, dQ are their r-derivatives, given by the radial Dirac equations as premises. ks is the angular quantum number κ, assumed positive here. Ns2 = aa²/(1−ws²).

With ∫(P²+Q²)dr = 1, the moments are A1s = ∫r(P²+Q²)dr (the Dirac mean radius), B1s = ∫r(P²−Q²)dr, and C0s, C1s, C2s = 2∫rᵏPQ dr for k = 0, 1, 2. Their expressions enter as hypotheses.
-/

open Real

namespace DiracZoraScalingAndRadialMoment

/-- The scale factor ls equals (1 + ws)/2, where ws is the total Dirac energy in units of the rest energy. -/
theorem scale_factor_eq_half_one_add_w (cs ws Es ls : ℝ) (hcs : 0 < cs) (hws : 0 < ws) (eEs : Es = cs ^ 2 * (ws - 1))
    (els : ls = 1 + Es / (2 * cs ^ 2)) :
    ls = (1 + ws) / 2 := by
  subst els eEs
  field_simp
  ring

/-- For the Coulomb potential V = −Zs/r, the Dirac kinetic denominator 2cs² + Es − V at radius r equals ls times the ZORA denominator 2cs² − V at radius ls·r. -/
theorem dirac_denominator_eq_scaled_zora_denominator (r cs Zs ws Es ls : ℝ) (hr : 0 < r) (hcs : 0 < cs) (hZs : 0 < Zs) (hws : 0 < ws)
    (hne : ls * r ≠ 0) (eEs : Es = cs ^ 2 * (ws - 1)) (els : ls = 1 + Es / (2 * cs ^ 2)) :
    2 * cs ^ 2 + Es + Zs / r = ls * (2 * cs ^ 2 + Zs / (ls * r)) := by
  subst els eEs
  grind

/-- The scale factor is recovered from the ZORA energy E_Z = Es/ls as ls = 1/(1 − E_Z/(2cs²)). -/
theorem scale_factor_from_zora_energy (cs ws Es ls : ℝ) (hcs : 0 < cs) (hws : 0 < ws) (hne : 1 - Es / ls / (2 * cs ^ 2) ≠ 0)
    (hne1 : ls ≠ 0) (eEs : Es = cs ^ 2 * (ws - 1)) (els : ls = 1 + Es / (2 * cs ^ 2)) :
    1 / (1 - Es / ls / (2 * cs ^ 2)) = ls := by
  subst els eEs
  grind

/-- The ZORA energy Es/ls minus the Dirac energy Es equals −Es²/(2cs² + Es). -/
theorem zora_minus_dirac_energy (cs ws Es ls : ℝ) (hcs : 0 < cs) (hws : 0 < ws) (hne : ls ≠ 0)
    (hne1 : 2 * cs ^ 2 + Es ≠ 0) (eEs : Es = cs ^ 2 * (ws - 1))
    (els : ls = 1 + Es / (2 * cs ^ 2)) :
    Es / ls - Es = (-Es ^ 2) / (2 * cs ^ 2 + Es) := by
  subst els eEs
  grind

/-- The ZORA energy Es/ls equals −2cs²(1 − ws)/(1 + ws). -/
theorem zora_energy_in_terms_of_w (cs ws Es ls : ℝ) (hcs : 0 < cs) (hws : 0 < ws) (hne : ls ≠ 0)
    (eEs : Es = cs ^ 2 * (ws - 1)) (els : ls = 1 + Es / (2 * cs ^ 2)) :
    Es / ls = (-2) * cs ^ 2 * (1 - ws) / (1 + ws) := by
  subst els eEs
  grind

/-- The derivative of the ZORA energy with respect to ws, divided by cs², equals 1/ls². This quotient is its derivative with respect to the Dirac energy. -/
theorem deriv_zora_energy_wrt_dirac_energy (cs ws Es ls : ℝ) (hcs : 0 < cs) (hws : 0 < ws)
    (hne : 1 + cs ^ 2 * (ws - 1) / (2 * cs ^ 2) ≠ 0) (hne1 : ls ^ 2 ≠ 0)
    (eEs : Es = cs ^ 2 * (ws - 1)) (els : ls = 1 + Es / (2 * cs ^ 2)) :
    deriv (fun ws ↦ cs ^ 2 * (ws - 1) / (1 + cs ^ 2 * (ws - 1) / (2 * cs ^ 2))) ws / cs ^ 2 = 1 / ls ^ 2 := by
  subst els eEs
  have hder : HasDerivAt (fun ws ↦ cs ^ 2 * (ws - 1) / (1 + cs ^ 2 * (ws - 1) / (2 * cs ^ 2))) _ ws :=
    (((hasDerivAt_id' _).sub_const 1).const_mul (cs ^ 2)).fun_div (((((hasDerivAt_id' _).sub_const 1).const_mul (cs ^ 2)).div_const (2 * cs ^ 2)).const_add 1) hne
  rw [hder.deriv]
  field_simp
  ring

/-- By the radial Dirac equations, 2PP′ + 2QQ′, the derivative of the radial density P² + Q², equals −2ks(P² − Q²)/r + 4cs·PQ. -/
theorem radial_density_derivative (r cs ks aa ws Pv Qv dP dQ : ℝ) (hr : 0 < r) (hcs : 0 < cs) (hks : 0 < ks) (haa : 0 < aa)
    (hws : 0 < ws) (edP : dP = (-ks) * Pv / r + (cs * (1 + ws) + aa / r) * Qv)
    (edQ : dQ = ks * Qv / r + (cs * (1 - ws) - aa / r) * Pv) :
    2 * Pv * dP + 2 * Qv * dQ = (-2) * ks * (Pv ^ 2 - Qv ^ 2) / r + 4 * cs * Pv * Qv := by
  subst edQ edP
  ring

/-- By the radial Dirac equations, 2PP′ − 2QQ′, the derivative of P² − Q², equals −2ks(P² + Q²)/r + 4(cs·ws + aa/r)PQ. -/
theorem component_density_difference_derivative (r cs ks aa ws Pv Qv dP dQ : ℝ) (hr : 0 < r) (hcs : 0 < cs) (hks : 0 < ks) (haa : 0 < aa)
    (hws : 0 < ws) (edP : dP = (-ks) * Pv / r + (cs * (1 + ws) + aa / r) * Qv)
    (edQ : dQ = ks * Qv / r + (cs * (1 - ws) - aa / r) * Pv) :
    2 * Pv * dP - 2 * Qv * dQ = (-2) * ks * (Pv ^ 2 + Qv ^ 2) / r + 4 * (cs * ws + aa / r) * Pv * Qv := by
  subst edQ edP
  ring

/-- By the radial Dirac equations, PQ′ + QP′, the derivative of PQ, equals cs(P² + Q²) − (cs·ws + aa/r)(P² − Q²). -/
theorem component_product_derivative (r cs ks aa ws Pv Qv dP dQ : ℝ) (hr : 0 < r) (hcs : 0 < cs) (hks : 0 < ks) (haa : 0 < aa)
    (hws : 0 < ws) (edP : dP = (-ks) * Pv / r + (cs * (1 + ws) + aa / r) * Qv)
    (edQ : dQ = ks * Qv / r + (cs * (1 - ws) - aa / r) * Pv) :
    Pv * dQ + Qv * dP = cs * (Pv ^ 2 + Qv ^ 2) - (cs * ws + aa / r) * (Pv ^ 2 - Qv ^ 2) := by
  subst edQ edP
  ring

/-- The closed forms of A1s, B1s and C0s satisfy the moment relation C0s/2 = −cs·A1s + cs·ws·B1s + aa·ws. -/
theorem closed_forms_satisfy_first_order_moment_relation (cs ks aa ws Ns2 A1s B1s C0s : ℝ) (hcs : 0 < cs) (hks : 0 < ks) (haa : 0 < aa)
    (hws : 0 < ws) (hne : 1 - ws ^ 2 ≠ 0) (eNs2 : Ns2 = aa ^ 2 / (1 - ws ^ 2))
    (eA1s : A1s = (3 * ws * Ns2 - ks * (1 + ks * ws)) / (2 * aa * cs))
    (eB1s : B1s = ((2 * ws ^ 2 + 1) * Ns2 - ks * (ks + ws)) / (2 * aa * cs))
    (eC0s : C0s = ks * (1 - ws ^ 2) / aa) :
    C0s / 2 = (-cs) * A1s + cs * ws * B1s + aa * ws := by
  subst eC0s eB1s eA1s eNs2
  field_simp
  ring

/-- For the closed forms of the Dirac mean radius A1s and the moment B1s, the combination A1s − ws·B1s equals (1 − ws²)(2ws·Ns2 − ks)/(2aa·cs). -/
theorem mean_radius_sub_w_mul_difference_moment (cs ks aa ws Ns2 A1s B1s : ℝ) (hcs : 0 < cs) (hks : 0 < ks) (haa : 0 < aa) (hws : 0 < ws)
    (hne : 1 - ws ^ 2 ≠ 0) (eNs2 : Ns2 = aa ^ 2 / (1 - ws ^ 2))
    (eA1s : A1s = (3 * ws * Ns2 - ks * (1 + ks * ws)) / (2 * aa * cs))
    (eB1s : B1s = ((2 * ws ^ 2 + 1) * Ns2 - ks * (ks + ws)) / (2 * aa * cs)) :
    A1s - ws * B1s = (1 - ws ^ 2) * (2 * ws * Ns2 - ks) / (2 * aa * cs) := by
  subst eB1s eA1s eNs2
  ring

/-- With C2s = (ks·B1s − A1s)/cs, the closed forms of A1s, B1s and C1s satisfy the moment relation 2B1s = 2ks·A1s − 2cs·ws·C2s − 2aa·C1s. -/
theorem closed_forms_satisfy_second_order_moment_relation (cs ks aa ws Ns2 A1s B1s C1s C2s : ℝ) (hcs : 0 < cs) (hks : 0 < ks) (haa : 0 < aa)
    (hws : 0 < ws) (hne : 1 - ws ^ 2 ≠ 0) (eNs2 : Ns2 = aa ^ 2 / (1 - ws ^ 2))
    (eA1s : A1s = (3 * ws * Ns2 - ks * (1 + ks * ws)) / (2 * aa * cs))
    (eB1s : B1s = ((2 * ws ^ 2 + 1) * Ns2 - ks * (ks + ws)) / (2 * aa * cs))
    (eC1s : C1s = (2 * ks * ws - 1) / (2 * cs)) (eC2s : C2s = (ks * B1s - A1s) / cs) :
    2 * B1s = 2 * ks * A1s - 2 * cs * ws * C2s - 2 * aa * C1s := by
  subst eC2s eC1s eB1s eA1s eNs2
  field_simp
  ring

end DiracZoraScalingAndRadialMoment
